import Mathlib

/-!
# Contact temperatures in a current-carrying line with Thomson heat

A uniform line of length L, a model of a Ge₂Sb₂Te₅ bridge, carries a steady current density J from the contact at x = 0 to the contact at x = L. Joule heating and the Thomson effect act in the line, and heat leaves only through the two ends. The thermal conductivity k, resistivity ρ and Thomson coefficient τ are constant. Temperature rises are measured from the contact at x = 0 and divided by ρJ²L²/k. The scaled profile at position s = x/L is then s/b − (1/b − q)(exp(bs) − 1)/(exp(b) − 1). Here b = τJL/k, taken as positive, and q is the temperature of the contact at x = L minus that of the contact at x = 0, divided by ρJ²L²/k. For contacts at equal temperatures, q = 0.
-/

open Real

namespace ContactTemperaturesInACurrentCarrying

/-- For contacts at equal temperatures, the profile formula gives zero temperature rise at the contact x = L. -/
theorem equal_contacts_profile_zero_at_far_end (b : ℝ) (hb : 0 < b) (hne : exp b - 1 ≠ 0) :
    (1 - (exp (b * 1) - 1) / (exp b - 1)) / b = 0 := by
  field_simp
  ring

/-- For contacts whose scaled temperature difference is q, the profile formula gives the scaled temperature rise q at the contact x = L. -/
theorem unequal_contacts_profile_eq_q_at_far_end (b q : ℝ) (hb : 0 < b) (hne : exp b - 1 ≠ 0) :
    1 / b - (1 / b - q) * (exp (b * 1) - 1) / (exp b - 1) = q := by
  field_simp
  ring

end ContactTemperaturesInACurrentCarrying
